import Mathlib

/-!
# Zero and slope of the astigmatism coefficient in a ring field

In a rotationally symmetric camera, h is the image-side distance from the axis. The astigmatic wavefront error is W(h)ρ²cos²φ, where ρ is the pupil radius, equal to 1 at the pupil edge, and φ is the angle in the pupil. The astigmatism coefficient W is modelled by a quadratic and a quartic term of opposite signs; other aberrations and higher powers of h are omitted. A field point is usable if |W| is within a tolerance, so the overall sign is irrelevant and is chosen to give W(h) = a h² − b h⁴ with a > 0 and b > 0. Thus a is the coefficient of h², and −b is the coefficient of h⁴. For a small tolerance, a usable ring lies around the radius h₀ = √(a/b). Derivatives are taken with respect to h.
-/

open Real

namespace ZeroAndSlopeOfTheAstigmatism

/-- The astigmatism coefficient W(h) = a h² − b h⁴ is zero at the ring radius h₀ = √(a/b). -/
theorem astigmatism_vanishes_at_ring_radius (a b : ℝ) (ha : 0 < a) (hb : 0 < b) :
    a * (√(a / b)) ^ 2 - b * (√(a / b)) ^ 4 = 0 := by
  grind

/-- At the ring radius h₀ = √(a/b), the slope dW/dh of the astigmatism coefficient equals −2a h₀. -/
theorem astigmatism_slope_at_ring_radius (a b : ℝ) (ha : 0 < a) (hb : 0 < b) :
    deriv (fun h ↦ a * h ^ 2 - b * h ^ 4) (√(a / b)) = (-2) * a * √(a / b) := by
  have hder : HasDerivAt (fun h ↦ a * h ^ 2 - b * h ^ 4) _ (√(a / b)) :=
    (((hasDerivAt_id' _).fun_pow 2).const_mul a).fun_sub (((hasDerivAt_id' _).fun_pow 4).const_mul b)
  rw [hder.deriv]
  grind

/-- The slope dW/dh of the astigmatism coefficient is zero at the field height √(a/(2b)), which is h₀/√2. -/
theorem astigmatism_stationary_at_ring_radius_div_sqrt_two (a b : ℝ) (ha : 0 < a) (hb : 0 < b) :
    deriv (fun h ↦ a * h ^ 2 - b * h ^ 4) (√(a / (2 * b))) = 0 := by
  have hder : HasDerivAt (fun h ↦ a * h ^ 2 - b * h ^ 4) _ (√(a / (2 * b))) :=
    (((hasDerivAt_id' _).fun_pow 2).const_mul a).fun_sub (((hasDerivAt_id' _).fun_pow 4).const_mul b)
  rw [hder.deriv]
  grind

end ZeroAndSlopeOfTheAstigmatism
